import Mathlib

/-!
# Hubbard-I self-energy, Hubbard bands and the gap at half filling

Consider the Hubbard model with on-site repulsion u > 0 and band energies ep in [−dd, dd], where dd is half the bare bandwidth. The Hubbard-I approximation takes the lattice self-energy to be the atomic one, Sig, so the lattice Green function is 1/(z+mu−ep−Sig). Here z is the frequency measured from the chemical potential mu (ħ = 1; z is real and positive in the theorems), n is the opposite-spin occupation per site, and Gat is the atomic Green function. At half filling, n = 1/2 and mu = u/2, the lattice Green function is 1/(ζ(z)−ep), with ζ(w) = w−u²/(4w) at frequency w. Its poles Ep, Em = (ep ± √(ep²+u²))/2 form the upper and lower Hubbard bands, with spectral weights Zp, Zm = (1 ± ep/√(ep²+u²))/2. The gap between the bands is gs. These formulas are taken as given.
-/

open Real

namespace HubbardISelfEnergyHubbardBands

/-- For the atomic Green function Gat = (1−n)/(z+mu) + n/(z+mu−u), the Dyson expression z + mu − 1/Gat equals the Hartree term u·n plus a single pole of residue u²n(1−n) at z + mu = u(1−n). -/
theorem atomic_self_energy_from_dyson_equation (u z mu n Gat Sig : ℝ) (hu : 0 < u) (hz : 0 < z) (hmu : 0 < mu) (hn : 0 < n)
    (hne : z + mu - u ≠ 0) (hne1 : z + mu - u * (1 - n) ≠ 0) (hne2 : Gat ≠ 0)
    (eGat : Gat = (1 - n) / (z + mu) + n / (z + mu - u))
    (eSig : Sig = u * n + u ^ 2 * n * (1 - n) / (z + mu - u * (1 - n))) :
    z + mu - 1 / Gat = Sig := by
  subst eSig eGat
  grind

/-- The Hartree term and the pole term of the atomic self-energy combine into u·n·(z+mu)/(z+mu−u(1−n)). -/
theorem atomic_self_energy_as_single_fraction (u z mu n Sig : ℝ) (hu : 0 < u) (hz : 0 < z) (hmu : 0 < mu) (hn : 0 < n)
    (hne : z + mu - u * (1 - n) ≠ 0)
    (eSig : Sig = u * n + u ^ 2 * n * (1 - n) / (z + mu - u * (1 - n))) :
    Sig = u * n * (z + mu) / (z + mu - u * (1 - n)) := by
  subst eSig
  field_simp
  ring

/-- With x = z + mu, the inverse Hubbard-I Green function x − ep − Sig, multiplied by the self-energy denominator x − u(1−n), equals the quadratic x² − (u+ep)x + ep·u(1−n). -/
theorem inverse_green_function_times_self_energy_denominator_is_quadratic (u z mu ep n Sig : ℝ) (hu : 0 < u) (hz : 0 < z) (hmu : 0 < mu) (hn : 0 < n)
    (hne : z + mu - u * (1 - n) ≠ 0)
    (eSig : Sig = u * n + u ^ 2 * n * (1 - n) / (z + mu - u * (1 - n))) :
    (z + mu - ep - Sig) * (z + mu - u * (1 - n)) = (z + mu) ^ 2 - (u + ep) * (z + mu) + ep * u * (1 - n) := by
  subst eSig
  field_simp
  ring

/-- At n = 1/2 and mu = u/2 the atomic self-energy reduces to u/2 + u²/(4z). -/
theorem self_energy_at_half_filling (u z : ℝ) (hu : 0 < u) (hz : 0 < z) (hne : z + u / 2 - u * (1 - 1 / 2) ≠ 0) :
    u * (1 / 2) + u ^ 2 * (1 / 2) * (1 - 1 / 2) / (z + u / 2 - u * (1 - 1 / 2)) = u / 2 + u ^ 2 / (4 * z) := by
  ring

/-- The derivative of the upper Hubbard band energy with respect to the bare band energy ep equals the weight Zp. -/
theorem upper_band_slope_eq_weight (u ep Zp : ℝ) (hu : 0 < u) (hne : √(ep ^ 2 + u ^ 2) ≠ 0)
    (eZp : Zp = (1 + ep / √(ep ^ 2 + u ^ 2)) / 2) :
    deriv (fun ep ↦ (ep + √(ep ^ 2 + u ^ 2)) / 2) ep = Zp := by
  subst eZp
  have hder : HasDerivAt (fun ep ↦ (ep + √(ep ^ 2 + u ^ 2)) / 2) _ ep :=
    ((hasDerivAt_id' _).fun_add ((((hasDerivAt_id' _).fun_pow 2).add_const (u ^ 2)).sqrt (by positivity))).div_const 2
  rw [hder.deriv]
  ring

/-- The derivative of the lower Hubbard band energy with respect to the bare band energy ep equals the weight Zm. -/
theorem lower_band_slope_eq_weight (u ep Zm : ℝ) (hu : 0 < u) (hne : √(ep ^ 2 + u ^ 2) ≠ 0)
    (eZm : Zm = (1 - ep / √(ep ^ 2 + u ^ 2)) / 2) :
    deriv (fun ep ↦ (ep - √(ep ^ 2 + u ^ 2)) / 2) ep = Zm := by
  subst eZm
  have hder : HasDerivAt (fun ep ↦ (ep - √(ep ^ 2 + u ^ 2)) / 2) _ ep :=
    ((hasDerivAt_id' _).fun_sub ((((hasDerivAt_id' _).fun_pow 2).add_const (u ^ 2)).sqrt (by positivity))).div_const 2
  rw [hder.deriv]
  ring

/-- The reciprocal of the frequency derivative of ζ(w) = w − u²/(4w), evaluated at the upper pole Ep, equals the weight Zp. -/
theorem upper_weight_eq_reciprocal_zeta_derivative (u ep Ep Zp : ℝ) (hu : 0 < u) (hne : √(ep ^ 2 + u ^ 2) ≠ 0)
    (hne1 : deriv (fun w ↦ w - u ^ 2 / (4 * w)) Ep ≠ 0) (hne2 : 4 * Ep ≠ 0)
    (eEp : Ep = (ep + √(ep ^ 2 + u ^ 2)) / 2) (eZp : Zp = (1 + ep / √(ep ^ 2 + u ^ 2)) / 2) :
    1 / deriv (fun w ↦ w - u ^ 2 / (4 * w)) Ep = Zp := by
  subst eZp eEp
  have hder : HasDerivAt (fun w ↦ w - u ^ 2 / (4 * w)) _ ((ep + √(ep ^ 2 + u ^ 2)) / 2) :=
    (hasDerivAt_id' _).fun_sub ((hasDerivAt_const _ (u ^ 2)).fun_div ((hasDerivAt_id' _).const_mul 4) (by positivity))
  rw [hder.deriv]
  grind

/-- The upper band energy at ep = −dd minus the lower band energy at ep = dd equals gs = √(dd²+u²) − dd. -/
theorem gap_between_band_edges (u dd gs : ℝ) (hu : 0 < u) (hdd : 0 < dd) (egs : gs = √(dd ^ 2 + u ^ 2) - dd) :
    ((-dd) + √((-dd) ^ 2 + u ^ 2)) / 2 - (dd - √(dd ^ 2 + u ^ 2)) / 2 = gs := by
  subst egs
  ring

/-- At the gap edge ep = −dd, the weight of the upper band equals gs/(2√(dd²+u²)). -/
theorem upper_band_weight_at_gap_edge (u dd gs : ℝ) (hu : 0 < u) (hdd : 0 < dd) (hne : √((-dd) ^ 2 + u ^ 2) ≠ 0)
    (egs : gs = √(dd ^ 2 + u ^ 2) - dd) :
    (1 + (-dd) / √((-dd) ^ 2 + u ^ 2)) / 2 = gs / (2 * √(dd ^ 2 + u ^ 2)) := by
  subst egs
  field_simp
  ring

/-- The weight of the lower band, which is the zero-temperature momentum distribution at half filling, has the derivative −u²/(2(ep²+u²)^(3/2)) with respect to ep. -/
theorem derivative_of_lower_band_weight (u ep : ℝ) (hu : 0 < u) (hne : √(ep ^ 2 + u ^ 2) ≠ 0)
    (hne1 : 2 * (√(ep ^ 2 + u ^ 2)) ^ 3 ≠ 0) :
    deriv (fun ep ↦ (1 - ep / √(ep ^ 2 + u ^ 2)) / 2) ep = (-u ^ 2) / (2 * (√(ep ^ 2 + u ^ 2)) ^ 3) := by
  have hder : HasDerivAt (fun ep ↦ (1 - ep / √(ep ^ 2 + u ^ 2)) / 2) _ ep :=
    (((hasDerivAt_id' _).fun_div ((((hasDerivAt_id' _).fun_pow 2).add_const (u ^ 2)).sqrt (by positivity)) hne).const_sub 1).div_const 2
  rw [hder.deriv]
  field_simp
  rw [Real.sq_sqrt (by positivity)]
  ring

/-- The first moment of the two Hubbard poles, Zp·Ep + Zm·Em, equals the bare band energy ep. -/
theorem first_spectral_moment_at_half_filling (u ep Em Ep Zm Zp : ℝ) (hu : 0 < u) (hne : √(ep ^ 2 + u ^ 2) ≠ 0)
    (eEm : Em = (ep - √(ep ^ 2 + u ^ 2)) / 2) (eEp : Ep = (ep + √(ep ^ 2 + u ^ 2)) / 2)
    (eZm : Zm = (1 - ep / √(ep ^ 2 + u ^ 2)) / 2)
    (eZp : Zp = (1 + ep / √(ep ^ 2 + u ^ 2)) / 2) :
    Zp * Ep + Zm * Em = ep := by
  subst eZp eZm eEp eEm
  field_simp
  ring

/-- The second moment of the two Hubbard poles, Zp·Ep² + Zm·Em², equals ep² + u²/4. -/
theorem second_spectral_moment_at_half_filling (u ep Em Ep Zm Zp : ℝ) (hu : 0 < u) (hne : √(ep ^ 2 + u ^ 2) ≠ 0)
    (eEm : Em = (ep - √(ep ^ 2 + u ^ 2)) / 2) (eEp : Ep = (ep + √(ep ^ 2 + u ^ 2)) / 2)
    (eZm : Zm = (1 - ep / √(ep ^ 2 + u ^ 2)) / 2)
    (eZp : Zp = (1 + ep / √(ep ^ 2 + u ^ 2)) / 2) :
    Zp * Ep ^ 2 + Zm * Em ^ 2 = ep ^ 2 + u ^ 2 / 4 := by
  subst eZp eZm eEp eEm
  grind

end HubbardISelfEnergyHubbardBands
